import Mathlib

/-!
# Charge capture and emission by gate-dielectric defects with correlated barriers

In bias-temperature instability, independent defects in a gate dielectric, initially neutral, capture charge during a constant stress and emit it during the following recovery. Emission during stress and capture during recovery are taken as zero. The probability p that a defect is charged obeys dp/dt = (1 − p)/tc during stress and dp/dt = −p/te during recovery. Here tc and te are the capture and emission time constants, t is the time since the start of the current phase, and t1 is the stress duration.

The capture and emission barriers are assumed jointly normal with correlation coefficient r. The reduced barriers x (capture) and y (emission) are the deviations from the respective means divided by the respective standard deviations. Their density is proportional to exp[−(x² − 2rxy + y²)/(2(1 − r²))].
-/

open Real

namespace ChargeCaptureAndEmissionByGate

/-- For positive t and tc, the occupancy p = 1 − exp(−t/tc) satisfies the capture rate equation dp/dt = (1 − p)/tc. -/
theorem stress_occupancy_satisfies_capture_equation (t tc : ℝ) (ht : 0 < t) (htc : 0 < tc) :
    deriv (fun t ↦ 1 - exp ((-t) / tc)) t = (1 - (1 - exp ((-t) / tc))) / tc := by
  have hder : HasDerivAt (fun t ↦ 1 - exp ((-t) / tc)) _ t :=
    ((hasDerivAt_id' _).fun_neg.div_const tc).exp.const_sub 1
  rw [hder.deriv]
  ring

/-- For positive times and time constants, the occupancy p = [1 − exp(−t1/tc)] exp(−t/te) after a stress of duration t1 and a recovery of duration t satisfies the emission rate equation dp/dt = −p/te. -/
theorem recovery_occupancy_satisfies_emission_equation (t t1 tc te : ℝ) (ht : 0 < t) (ht1 : 0 < t1) (htc : 0 < tc) (hte : 0 < te) :
    deriv (fun t ↦ (1 - exp ((-t1) / tc)) * exp ((-t) / te)) t = (-(1 - exp ((-t1) / tc))) * exp ((-t) / te) / te := by
  have hder : HasDerivAt (fun t ↦ (1 - exp ((-t1) / tc)) * exp ((-t) / te)) _ t :=
    ((hasDerivAt_id' _).fun_neg.div_const te).exp.const_mul (1 - exp ((-t1) / tc))
  rw [hder.deriv]
  ring

/-- For positive correlation r, the quadratic form x² − 2rxy + y² in the exponent of the barrier density equals (1 − r²)x² + (y − rx)². -/
theorem barrier_quadratic_form_completed_square (x y r : ℝ) (hr : 0 < r) :
    x ^ 2 - 2 * r * x * y + y ^ 2 = (1 - r ^ 2) * x ^ 2 + (y - r * x) ^ 2 := by
  ring

end ChargeCaptureAndEmissionByGate
